import Mathlib

/-!
# Trial-function energies of an electron on a catenoid

An electron of effective mass m on the catenoid r = a cosh u (u = z/a, azimuth φ) feels the thin-layer curvature potential −US⁴, where U = ħ²/(2ma²) and S = 1/cosh u. Trial functions with exponent s > 0 are ψ₀ = Sˢ, ψ₁ = Sˢ tanh u and ψ₂ = √2 Sˢ cos φ. With J = ∫S²ˢ du, avS2 and avS4 are the averages of S² and S⁴ with weight S²ˢ/J. For ψ₀, ψ₁, ψ₂ respectively, q0, q1, q2 are the energy integrals ∬(|∂ψ/∂u|² + |∂ψ/∂φ|² − S²|ψ|²) du dφ/(2πJ), and lev0, lev1, lev2 are the mean energies in units of U. The surface norm ∬cosh²u |ψ|² du dφ/(2πJ), finite for s > 1, is n0 for ψ₀ and ψ₂, and n1 for ψ₁. The Pöschl–Teller index is lam = (√5 − 1)/2. The integrals' closed forms are taken as premises.
-/

open Real

namespace TrialFunctionEnergiesOfAnElectron

/-- The gradient term of ψ₁, the average of [(s + 1)S² − s]² expanded in avS2 and avS4, equals s(3s + 4)/[(2s + 1)(2s + 3)]. -/
theorem odd_state_gradient_term (s avS2 avS4 : ℝ) (hs : 0 < s) (eavS2 : avS2 = 2 * s / (2 * s + 1))
    (eavS4 : avS4 = 4 * s * (s + 1) / ((2 * s + 1) * (2 * s + 3))) :
    (s + 1) ^ 2 * avS4 - 2 * s * (s + 1) * avS2 + s ^ 2 = s * (3 * s + 4) / ((2 * s + 1) * (2 * s + 3)) := by
  subst eavS4 eavS2
  field_simp
  ring

/-- The potential term avS2 − avS4, which is subtracted in the energy integral of ψ₁, equals 2s/[(2s + 1)(2s + 3)]. -/
theorem odd_state_potential_term (s avS2 avS4 : ℝ) (hs : 0 < s) (eavS2 : avS2 = 2 * s / (2 * s + 1))
    (eavS4 : avS4 = 4 * s * (s + 1) / ((2 * s + 1) * (2 * s + 3))) :
    avS2 - avS4 = 2 * s / ((2 * s + 1) * (2 * s + 3)) := by
  subst eavS4 eavS2
  field_simp
  ring

/-- The energy integral q2 = (s² + 1)/(2s + 1) of ψ₂, which has one unit of angular momentum, exceeds the energy integral q0 = s(s − 2)/(2s + 1) of ψ₀ by 1. -/
theorem unit_angular_momentum_adds_one_to_energy_integral (s q0 q2 : ℝ) (hs : 0 < s) (eq0 : q0 = s * (s - 2) / (2 * s + 1))
    (eq2 : q2 = (s ^ 2 + 1) / (2 * s + 1)) :
    q0 + 1 = q2 := by
  subst eq2 eq0
  field_simp
  ring

/-- With the Pöschl–Teller index lam, the energy integral q0 of the nodeless function ψ₀ equals −lam² + (s − lam)²/(2s + 1). -/
theorem nodeless_energy_integral_completed_square (s lam q0 : ℝ) (hs : 0 < s) (elam : lam = (√5 - 1) / 2)
    (eq0 : q0 = s * (s - 2) / (2 * s + 1)) :
    q0 = (-lam ^ 2) + (s - lam) ^ 2 / (2 * s + 1) := by
  subst eq0 elam
  grind

/-- For the nodeless function ψ₀, the quotient q0/n0 of energy integral and surface norm equals lev0 = 2s(s − 1)(s − 2)/(4s² − 1), provided the denominators are non-zero. -/
theorem nodeless_state_mean_energy (s lev0 n0 q0 : ℝ) (hs : 0 < s) (hne : 4 * s ^ 2 - 1 ≠ 0) (hne1 : 2 * s - 2 ≠ 0)
    (hne2 : n0 ≠ 0) (elev0 : lev0 = 2 * s * (s - 1) * (s - 2) / (4 * s ^ 2 - 1))
    (en0 : n0 = (2 * s - 1) / (2 * s - 2)) (eq0 : q0 = s * (s - 2) / (2 * s + 1)) :
    q0 / n0 = lev0 := by
  subst eq0 en0 elev0
  grind

/-- For ψ₁, which is odd in u, the quotient q1/n1 of energy integral and surface norm equals lev1 = 2s(s − 1)(3s + 2)/[(2s + 1)(2s + 3)], provided the denominators are non-zero. -/
theorem odd_state_mean_energy (s lev1 n1 q1 : ℝ) (hs : 0 < s) (hne : 2 * s - 2 ≠ 0) (hne1 : n1 ≠ 0)
    (elev1 : lev1 = 2 * s * (s - 1) * (3 * s + 2) / ((2 * s + 1) * (2 * s + 3)))
    (en1 : n1 = 1 / (2 * s - 2)) (eq1 : q1 = s * (3 * s + 2) / ((2 * s + 1) * (2 * s + 3))) :
    q1 / n1 = lev1 := by
  subst eq1 en1 elev1
  field_simp

/-- For ψ₂, which has one unit of angular momentum, the quotient q2/n0 of energy integral and surface norm equals lev2 = 2(s − 1)(s² + 1)/(4s² − 1), provided the denominators are non-zero. -/
theorem unit_angular_momentum_state_mean_energy (s lev2 n0 q2 : ℝ) (hs : 0 < s) (hne : 4 * s ^ 2 - 1 ≠ 0) (hne1 : 2 * s - 2 ≠ 0)
    (hne2 : n0 ≠ 0) (elev2 : lev2 = 2 * (s - 1) * (s ^ 2 + 1) / (4 * s ^ 2 - 1))
    (en0 : n0 = (2 * s - 1) / (2 * s - 2)) (eq2 : q2 = (s ^ 2 + 1) / (2 * s + 1)) :
    q2 / n0 = lev2 := by
  subst eq2 en0 elev2
  grind

end TrialFunctionEnergiesOfAnElectron
